import Mathlib

/-!
# Double occupancy, quasiparticle weight and free energy of a Gutzwiller metal at one electron per cell

A Hubbard metal with N ≥ 2 flavours, one electron per cell and repulsion U is treated in the Gutzwiller approximation. At double occupancy x, the quasiparticle weight is q = As·x(1 − 2x), with As = [√2 + √(N/(N − 1))]², and the energy per cell is −Ks·q + Ux, where −Ks is the non-interacting band energy. The reduced repulsion is z = U/(As·Ks); the metal has 0 < z < 1. Z is q at the ground-state minimum. To leading order in temperature T, the entropy per cell is Ss = γT, with γ = Gs/Z and Gs the non-interacting γ. Adding −Gs·T²/(2q) to the energy replaces z by z/(1 − v) in the minimising q, where v = Gs·T²/(2Ks·q²). The competing localised state has entropy Ls = k_B ln N and free energy −T·Ls per cell.
-/

open Real

namespace DoubleOccupancyQuasiparticleWeightAndFree

/-- At double occupancy x = (1 − z)/4, the derivative of Ks·q with respect to x equals the repulsion U = z·As·Ks. This is the condition for the Gutzwiller energy to be stationary. -/
theorem gutzwiller_energy_stationary_at_ground_state_double_occupancy (Ks As z : ℝ) (hKs : 0 < Ks) (hAs : 0 < As) (hz : 0 < z) :
    deriv (fun x ↦ Ks * As * x * (1 - 2 * x)) ((1 - z) / 4) = z * As * Ks := by
  have hder : HasDerivAt (fun x ↦ Ks * As * x * (1 - 2 * x)) _ ((1 - z) / 4) :=
    ((hasDerivAt_id' _).const_mul (Ks * As)).fun_mul (((hasDerivAt_id' _).const_mul 2).const_sub 1)
  rw [hder.deriv]
  ring

/-- At double occupancy (1 − z)/4, the quasiparticle weight equals As(1 − z²)/8. -/
theorem quasiparticle_weight_at_ground_state_double_occupancy (As z : ℝ) (hAs : 0 < As) (hz : 0 < z) :
    As * ((1 - z) / 4) * (1 - 2 * ((1 - z) / 4)) = As * (1 - z ^ 2) / 8 := by
  ring

/-- At double occupancy (1 − z)/4, the hopping energy and the interaction energy per cell add up to −As·Ks(1 − z)²/8. -/
theorem gutzwiller_energy_at_ground_state_double_occupancy (Ks As z : ℝ) (hKs : 0 < Ks) (hAs : 0 < As) (hz : 0 < z) :
    (-Ks) * As * ((1 - z) / 4) * (1 - 2 * ((1 - z) / 4)) + z * As * Ks * ((1 - z) / 4) = (-As) * Ks * (1 - z) ^ 2 / 8 := by
  ring

/-- For Z = As(1 − z²)/8 ≠ 0, the slope of γ = Gs/Z with the repulsion U, written as its z-derivative divided by As·Ks, equals Gs·z/(4Ks·Z²). -/
theorem slope_of_entropy_coefficient_with_repulsion (Ks As Gs z : ℝ) (hKs : 0 < Ks) (hAs : 0 < As) (hGs : 0 < Gs) (hz : 0 < z)
    (hne : As * (1 - z ^ 2) / 8 ≠ 0) (hne1 : 4 * Ks * (As * (1 - z ^ 2) / 8) ^ 2 ≠ 0) :
    deriv (fun z ↦ Gs / (As * (1 - z ^ 2) / 8)) z / (As * Ks) = Gs * z / (4 * Ks * (As * (1 - z ^ 2) / 8) ^ 2) := by
  have hder : HasDerivAt (fun z ↦ Gs / (As * (1 - z ^ 2) / 8)) _ z :=
    (hasDerivAt_const _ Gs).fun_div (((((hasDerivAt_id' _).fun_pow 2).const_sub 1).const_mul As).div_const 8) hne
  rw [hder.deriv]
  field_simp
  ring

/-- For z² ≠ 1, the ratio of the heated to the ground-state quasiparticle weight, q/Z = [1 − z²/(1 − v)²]/(1 − z²), has the derivative −2z²/(1 − z²) with respect to v at v = 0. -/
theorem initial_slope_of_weight_ratio_in_thermal_parameter (z : ℝ) (hz : 0 < z) (hne : 1 - z ^ 2 ≠ 0) (hne1 : (1 - 0) ^ 2 ≠ 0) :
    deriv (fun v ↦ (1 - z ^ 2 / (1 - v) ^ 2) / (1 - z ^ 2)) 0 = (-2) * z ^ 2 / (1 - z ^ 2) := by
  have hder : HasDerivAt (fun v ↦ (1 - z ^ 2 / (1 - v) ^ 2) / (1 - z ^ 2)) _ 0 :=
    (((hasDerivAt_const _ (z ^ 2)).fun_div (((hasDerivAt_id' _).const_sub 1).fun_pow 2) (by positivity)).const_sub 1).div_const (1 - z ^ 2)
  rw [hder.deriv]
  ring

/-- At the temperature T = Ss·Z/Gs of the leading-order adiabat, with Z = As(1 − z²)/8 ≠ 0, the metal's free energy −As·Ks(1 − z)²/8 − Gs·T²/(2Z) minus the localised free energy −T·Ls equals [(1 − z)/8]·[−As·Ks(1 − z) + (As·Ss/Gs)(1 + z)(Ls − Ss/2)]. -/
theorem metal_minus_localised_free_energy_on_adiabat (Ks As Gs Ss Ls z : ℝ) (hKs : 0 < Ks) (hAs : 0 < As) (hGs : 0 < Gs) (hSs : 0 < Ss)
    (hLs : 0 < Ls) (hz : 0 < z) (hne : 2 * As * (1 - z ^ 2) / 8 ≠ 0) :
    (-As) * Ks * (1 - z) ^ 2 / 8 - Gs * (Ss * As * (1 - z ^ 2) / (8 * Gs)) ^ 2 / (2 * As * (1 - z ^ 2) / 8) + Ss * As * (1 - z ^ 2) / (8 * Gs) * Ls = (1 - z) / 8 * ((-As) * Ks * (1 - z) + As * Ss / Gs * (1 + z) * (Ls - Ss / 2)) := by
  field_simp
  ring

end DoubleOccupancyQuasiparticleWeightAndFree
